import Mathlib

/-!
# Energy curves and σ_u orbital of the Cl₂⁻ centre in KCl

A hole in KCl is shared by two neighbouring chloride ions, which form a Cl₂⁻ unit. Each ion contributes one p_z orbital along the common axis, with its positive lobe towards +z. The sum of the two is the antibonding σ_u orbital, their difference the bonding σ_g orbital. Here orb is the unnormalised sum at the point z on the axis, measured from the bond centre, with Gaussian p orbitals on ions at −r and +r; r is half the ion separation, and lengths are in units that make the Gaussian exponent 1.

For the energies, u is the shortening of the ion separation from its value in the undistorted lattice. The hopping amplitude of the hole is taken as t + g·u and the elastic energy as k·u²/2. The hole energy is −(t + g·u) in σ_u and +(t + g·u) in σ_g, to which the elastic energy is added.
-/

open Real

namespace EnergyCurvesAndUOrbitalOf

/-- On the axis, the sum of the two Gaussian p_z orbitals changes sign when z is replaced by −z. -/
theorem sigma_u_orbital_odd_on_axis (r z orb : ℝ) (hr : 0 < r) (hz : 0 < z)
    (eorb : orb = (z + r) * exp (-(z + r) ^ 2) + (z - r) * exp (-(z - r) ^ 2)) :
    ((-z) + r) * exp (-((-z) + r) ^ 2) + ((-z) - r) * exp (-((-z) - r) ^ 2) = -orb := by
  subst eorb
  ring

/-- The energy with the hole in σ_u, as a function of the shortening u, is a parabola centred at u = g/k, with the value −t − g²/(2k) at its vertex. -/
theorem sigma_u_energy_eq_displaced_parabola (t g k u : ℝ) (ht : 0 < t) (hg : 0 < g) (hk : 0 < k) (hu : 0 < u) :
    (-(t + g * u)) + k * u ^ 2 / 2 = k / 2 * (u - g / k) ^ 2 - t - g ^ 2 / (2 * k) := by
  field_simp
  ring

/-- The energy with the hole in σ_g is the elastic energy of a spring of constant k centred at u = −g/k, plus the constant t − g²/(2k). -/
theorem sigma_g_energy_eq_displaced_parabola (t g k u : ℝ) (ht : 0 < t) (hg : 0 < g) (hk : 0 < k) (hu : 0 < u) :
    t + g * u + k * u ^ 2 / 2 = k / 2 * (u + g / k) ^ 2 + t - g ^ 2 / (2 * k) := by
  field_simp
  ring

end EnergyCurvesAndUOrbitalOf
